# On a connected grid with neutral charge, the Krylov space shifted by the start holds exactly one Poisson solution

A periodic real-space code can make its cell neutral by subtracting the mean of the charge density before it solves the Poisson equation. A Krylov solver without a preconditioner then starts from some potential, perhaps the one left over from the previous self-consistency cycle, and improves it with search directions built from the residual. The matrix is singular, since a constant shift of the potential costs nothing. On a connected grid the subtraction is nevertheless enough: the search space contains a solution, contains only one, and never changes the mean of the potential.

## Charge, curvature and the Krylov space

Let V be the finite set of grid points and write j ~ i when j is a neighbour of i. The discrete Laplacian L acts on a potential φ by

(Lφ)_i = Σ_{j ~ i} (φ_i − φ_j).

This is the negative of the usual difference Laplacian, multiplied by the square of the grid spacing h. In Gaussian units the Poisson equation therefore reads Lφ = ρ, where ρ_i is 4πh² times the charge density at point i. A charge is neutral if Σ_i ρ_i = 0. Gauss's law demands this of a periodic cell: the flux leaving through one face re-enters through the opposite one, so the enclosed charge must vanish.

The matrix L is symmetric and annihilates the constant vector 1. Hence

Σ_i (Lφ)_i = 1·Lφ = (L1)·φ = 0,

and Lφ is neutral for every φ. The quadratic form φ·Lφ is, up to a positive constant factor, the energy of the electric field, and is called the energy below. Start from the definition of L and exchange the names i and j:

φ·Lφ = Σ_i Σ_{j ~ i} φ_i (φ_i − φ_j) = Σ_i Σ_{j ~ i} φ_j (φ_j − φ_i).

The average of the two expressions is

φ·Lφ = ½ Σ_i Σ_{j ~ i} (φ_i − φ_j)² ≥ 0.

If this vanishes, neighbouring points have equal potentials. On a connected grid any two points are joined by a path of neighbours, so φ has the same value everywhere. If φ also has zero mean, then this value times the number of points is zero, and φ = 0. So φ·Lφ > 0 for every nonzero zero-mean φ.

Now take a start x₀ with residual r = ρ − Lx₀. The Krylov space K is the set of all linear combinations of r, Lr, L²r, and so on. Since Lx₀ has zero sum, Σ_i r_i = Σ_i ρ_i. For k ≥ 1 the vector Lᵏr = L(Lᵏ⁻¹r) has zero sum whatever ρ is. All Krylov vectors therefore have zero sum exactly when ρ is neutral, and in that case so does every p in K.

## A step along one direction, and the solution itself

Define the functional

J(x) = ½ x·Lx − ρ·x.

For a step of length a along p, the symmetry of L gives

J(x + ap) = J(x) + a p·Lx + ½a² p·Lp − a ρ·p = J(x) − ab + ½a²c,

with b = p·(ρ − Lx) and c = p·Lp. If p is nonzero with zero mean and the grid is connected, then c > 0, and completing the square gives

J(x + ap) = J(x) − b²/(2c) + (c/2)(a − b/c)².

The best step is a = b/c, and it lowers J by b²/(2c).

For the solution, let ρ be neutral and the grid connected. L maps K into itself, because it turns Lᵏr into Lᵏ⁺¹r. If p in K satisfies Lp = 0, then p·Lp = 0, and positivity forces p = 0. So L is injective on K, and since K has finite dimension, L is also surjective on K. The residual r lies in K, so r = Ld for some d in K. Then x = x₀ + d satisfies

Lx = Lx₀ + r = ρ,

and since d has zero sum, x has the same mean as x₀. If y is another solution with y − x₀ in K, then y − x₀ − d lies in K and is annihilated by L, so y = x.

## What goes wrong with a net charge

Take two points joined by one edge, x₀ = 0 and ρ = (1, 0). Then r = (1, 0) and Lr = (1, −1), so K is the whole plane and contains the constant vector p = (1, 1). Its curvature p·Lp is zero, while p·r = 1. Along it J(ap) = −a falls without bound, and no solution exists, because every Lx has zero sum.

## The grid, the search space and the functional in Lean

The grid is a `SimpleGraph V` on a finite type `V`. All bonds have weight one, and no two points are joined twice. A periodic cubic grid with the nearest-neighbour stencil and at least three points in each direction is of this kind; unequal spacings, higher-order stencils and a position-dependent dielectric constant are not covered.

```lean
import Mathlib

open Matrix

namespace PeriodicPoissonKrylov

noncomputable section

variable {V : Type*} [Fintype V] [DecidableEq V] (G : SimpleGraph V) [DecidableRel G.Adj]
```

The potential and the charge are both functions `V → ℝ`, and `G.lapMatrix ℝ` is L, with the sign used above. The Krylov space is the span over all natural powers k, not just the first few, so the theorems say nothing about how many iterations are needed.

```lean
/-- The Krylov space of a residual `r`: all linear combinations of `r, L r, L² r, …`,
where `L` is the Laplacian matrix of the grid. -/
def krylov (r : V → ℝ) : Submodule ℝ (V → ℝ) :=
  Submodule.span ℝ (Set.range fun k : ℕ => (G.lapMatrix ℝ ^ k) *ᵥ r)
```

The functional J takes the grid, then the charge, then the potential.

```lean
/-- The discrete electrostatic functional `x·Lx/2 - ρ·x` of a potential `x` in the presence
of the charge `ρ`. -/
def functional (ρ x : V → ℝ) : ℝ :=
  (x ⬝ᵥ G.lapMatrix ℝ *ᵥ x) / 2 - ρ ⬝ᵥ x
```

## Zero total charge and positive energy

The first theorem holds on any finite graph, connected or not. Its proof is the line 1·Lφ = (L1)·φ = 0, with the sum written as a dot product with the constant function.

```lean
/-- The Laplacian of any potential has zero total charge. -/
theorem sum_laplacian (φ : V → ℝ) : ∑ i, (G.lapMatrix ℝ *ᵥ φ) i = 0 := by
  have hs : (G.lapMatrix ℝ).IsSymm := by apply SimpleGraph.isSymm_lapMatrix
  have h1 : G.lapMatrix ℝ *ᵥ (fun _ => (1 : ℝ)) = 0 := by
    apply SimpleGraph.lapMatrix_mulVec_const_eq_zero
  -- move the symmetric matrix onto the constant vector, which it annihilates
  have h : (fun _ : V => (1 : ℝ)) ⬝ᵥ (G.lapMatrix ℝ *ᵥ φ) = 0 := by
    rw [Matrix.dotProduct_mulVec, ← Matrix.mulVec_transpose, hs.eq, h1, zero_dotProduct]
  simpa only [dotProduct, one_mul] using h
```

For the quadratic form, Mathlib already has the sum of squares, stated for the bilinear form attached to the matrix; the proof translates it into dot products. The double sum runs over ordered pairs, so each bond appears twice, and the division by 2 corrects for this.

```lean
/-- The quadratic form of the Laplacian is half the sum of squared potential differences
over ordered pairs of neighbouring grid points. -/
theorem quadratic_form (φ : V → ℝ) :
    φ ⬝ᵥ G.lapMatrix ℝ *ᵥ φ =
      (∑ i, ∑ j, if G.Adj i j then (φ i - φ j) ^ 2 else 0) / 2 := by
  have h := SimpleGraph.lapMatrix_toLinearMap₂' (R := ℝ) G φ
  rwa [Matrix.toLinearMap₂'_apply'] at h
```

Positivity is proved by contradiction. If the energy is not positive, then each squared difference is bounded by its inner sum, and that by the double sum, which is at most zero. This is the purpose of the two uses of `Finset.single_le_sum`. Equality then spreads along a path by induction on the walk `w` that connectedness provides, and the zero sum removes the remaining constant.

```lean
/-- On a connected grid the Laplacian is positive definite on zero-mean potentials. -/
theorem pos_of_zero_mean (hG : G.Connected) {φ : V → ℝ} (h0 : ∑ i, φ i = 0) (hφ : φ ≠ 0) :
    0 < φ ⬝ᵥ G.lapMatrix ℝ *ᵥ φ := by
  by_contra hneg
  have hle := not_lt.mp hneg
  rw [quadratic_form] at hle
  have hnn : ∀ i j, 0 ≤ (if G.Adj i j then (φ i - φ j) ^ 2 else 0) := by
    intro i j
    split_ifs
    · exact sq_nonneg _
    · exact le_rfl
  -- without energy, neighbouring points carry equal potentials
  have hadj : ∀ i j, G.Adj i j → φ i = φ j := by
    intro i j hij
    have h1 : (if G.Adj i j then (φ i - φ j) ^ 2 else 0) ≤
        ∑ b, if G.Adj i b then (φ i - φ b) ^ 2 else 0 :=
      Finset.single_le_sum (f := fun b => if G.Adj i b then (φ i - φ b) ^ 2 else 0)
        (fun b _ => hnn i b) (Finset.mem_univ j)
    have h2 : (∑ b, if G.Adj i b then (φ i - φ b) ^ 2 else 0) ≤
        ∑ a, ∑ b, if G.Adj a b then (φ a - φ b) ^ 2 else 0 :=
      Finset.single_le_sum (f := fun a => ∑ b, if G.Adj a b then (φ a - φ b) ^ 2 else 0)
        (fun a _ => Finset.sum_nonneg fun b _ => hnn a b) (Finset.mem_univ i)
    rw [if_pos hij] at h1
    nlinarith [sq_nonneg (φ i - φ j)]
  -- connectedness makes the potential constant, and zero mean makes it vanish
  have hconst : ∀ i j, φ i = φ j := by
    intro i j
    obtain ⟨w⟩ := hG.preconnected i j
    induction w with
    | nil => rfl
    | cons h _ ih => exact (hadj _ _ h).trans ih
  apply hφ
  funext i
  have : Nonempty V := ⟨i⟩
  have hsum : ∑ j, φ j = (Fintype.card V : ℝ) * φ i := by
    rw [Finset.sum_congr rfl (fun j _ => hconst j i)]
    simp
  have hcard : (Fintype.card V : ℝ) ≠ 0 := Nat.cast_ne_zero.mpr Fintype.card_ne_zero
  rw [h0] at hsum
  exact (mul_eq_zero.mp hsum.symm).resolve_left hcard
```

## Neutral search directions

The equivalence for Krylov vectors needs no connectedness. Its forward direction uses only k = 0, where the vector is the residual itself. In the backward direction, the case k + 1 has a factor L on the left, and `sum_laplacian` applies.

```lean
/-- For any starting potential `x₀`, all Krylov vectors `Lᵏ(ρ - L x₀)` have zero sum exactly
when the charge `ρ` is neutral. -/
theorem krylov_vectors_neutral_iff (ρ x₀ : V → ℝ) :
    (∀ k : ℕ, ∑ i, ((G.lapMatrix ℝ ^ k) *ᵥ (ρ - G.lapMatrix ℝ *ᵥ x₀)) i = 0) ↔
      ∑ i, ρ i = 0 := by
  have hres : ∑ i, (ρ - G.lapMatrix ℝ *ᵥ x₀) i = ∑ i, ρ i := by
    simp only [Pi.sub_apply, Finset.sum_sub_distrib, sum_laplacian, sub_zero]
  constructor
  · intro h
    have h0 := h 0
    rwa [pow_zero, Matrix.one_mulVec, hres] at h0
  · intro h k
    cases k with
    | zero => rw [pow_zero, Matrix.one_mulVec, hres, h]
    | succ k => rw [pow_succ', ← Matrix.mulVec_mulVec, sum_laplacian]
```

The property passes from the generating vectors to the whole space by induction over the span: it holds for each generator and for zero, and it survives addition and scaling.

```lean
/-- Every vector in the Krylov space of the residual of a neutral charge has zero sum. -/
theorem krylov_neutral {ρ x₀ p : V → ℝ} (hρ : ∑ i, ρ i = 0)
    (hp : p ∈ krylov G (ρ - G.lapMatrix ℝ *ᵥ x₀)) : ∑ i, p i = 0 := by
  unfold krylov at hp
  induction hp using Submodule.span_induction with
  | mem x hx =>
    obtain ⟨k, rfl⟩ := hx
    exact (krylov_vectors_neutral_iff G ρ x₀).mpr hρ k
  | zero => simp
  | add x y _ _ hx hy => simp only [Pi.add_apply, Finset.sum_add_distrib, hx, hy, add_zero]
  | smul a x _ hx => simp only [Pi.smul_apply, smul_eq_mul, ← Finset.mul_sum, hx, mul_zero]
```

The same induction shows that L does not lead out of the Krylov space. On a generator it raises the power from k to k + 1.

```lean
/-- The Laplacian maps each Krylov space into itself. -/
theorem krylov_invariant {r p : V → ℝ} (hp : p ∈ krylov G r) :
    G.lapMatrix ℝ *ᵥ p ∈ krylov G r := by
  unfold krylov at hp ⊢
  induction hp using Submodule.span_induction with
  | mem x hx =>
    obtain ⟨k, rfl⟩ := hx
    refine Submodule.subset_span ⟨k + 1, ?_⟩
    simp only [pow_succ', Matrix.mulVec_mulVec]
  | zero => rw [Matrix.mulVec_zero]; exact Submodule.zero_mem _
  | add x y _ _ hx hy => rw [Matrix.mulVec_add]; exact Submodule.add_mem _ hx hy
  | smul a x _ hx => rw [Matrix.mulVec_smul]; exact Submodule.smul_mem _ a hx
```

## The exact line search

The theorem is the completed square, for any charge ρ, any current potential x and any nonzero zero-mean direction p on a connected grid. By `krylov_neutral`, the nonzero vectors in the Krylov space of a neutral charge qualify as directions. Positivity supplies `hc`, which makes the division by p·Lp legitimate, and `hsym` merges the two cross terms. After the dot products have been expanded, `field_simp` and `ring` check the algebra.

```lean
/-- For a nonzero zero-mean direction `p` on a connected grid, the functional at `x + a p` is its
value at `x` minus `b²/(2c)` plus `(c/2)(a - b/c)²`, where `b = p·(ρ - Lx)` and `c = p·Lp`. -/
theorem line_search (hG : G.Connected) (ρ x : V → ℝ) {p : V → ℝ}
    (h0 : ∑ i, p i = 0) (hp : p ≠ 0) (a : ℝ) :
    functional G ρ (x + a • p) = functional G ρ x
      - (p ⬝ᵥ (ρ - G.lapMatrix ℝ *ᵥ x)) ^ 2 / (2 * (p ⬝ᵥ G.lapMatrix ℝ *ᵥ p))
      + (p ⬝ᵥ G.lapMatrix ℝ *ᵥ p) / 2 *
        (a - p ⬝ᵥ (ρ - G.lapMatrix ℝ *ᵥ x) / (p ⬝ᵥ G.lapMatrix ℝ *ᵥ p)) ^ 2 := by
  have hc : p ⬝ᵥ G.lapMatrix ℝ *ᵥ p ≠ 0 := (pos_of_zero_mean G hG h0 hp).ne'
  have hs : (G.lapMatrix ℝ).IsSymm := by apply SimpleGraph.isSymm_lapMatrix
  have hsym : x ⬝ᵥ G.lapMatrix ℝ *ᵥ p = p ⬝ᵥ G.lapMatrix ℝ *ᵥ x := by
    rw [Matrix.dotProduct_mulVec, ← Matrix.mulVec_transpose, hs.eq, dotProduct_comm]
  simp only [functional, Matrix.mulVec_add, Matrix.mulVec_smul, add_dotProduct,
    dotProduct_add, smul_dotProduct, dotProduct_smul, dotProduct_sub, smul_eq_mul, hsym,
    dotProduct_comm ρ p]
  field_simp
  ring
```

## The solution inside the shifted Krylov space

The hypotheses of the last theorem are a connected grid and a neutral charge; the start `x₀` is arbitrary. The symbol `∃!` means that exactly one x satisfies the three conditions joined by `∧`: x − x₀ lies in the Krylov space, x solves the Poisson equation, and x has the same sum as x₀. The third condition follows from the first by `krylov_neutral`, so it does not narrow the uniqueness. With `x₀ = 0` the theorem gives a zero-mean solution.

For the Hartree potential of an electron density whose mean has been subtracted, computed on a connected, unweighted grid, this means that an unpreconditioned Krylov solver in exact arithmetic searches in a space that contains the answer. Whether a particular algorithm finds it, and how rounding errors disturb the zero sum, are separate questions.

In the proof, `hker` is the statement that L annihilates no nonzero vector of the Krylov space, `hr` places the residual in that space, and `d` is the correction to the start. The final four bullets check the three conditions for x₀ + d and then its uniqueness.

```lean
/-- On a connected grid with neutral charge and any start `x₀`, there is exactly one potential that
lies in `x₀` plus the Krylov space of the initial residual, solves the Poisson equation and has the
same sum as `x₀`. -/
theorem krylov_solution (hG : G.Connected) {ρ : V → ℝ} (hρ : ∑ i, ρ i = 0) (x₀ : V → ℝ) :
    ∃! x : V → ℝ, x - x₀ ∈ krylov G (ρ - G.lapMatrix ℝ *ᵥ x₀) ∧
      G.lapMatrix ℝ *ᵥ x = ρ ∧ ∑ i, x i = ∑ i, x₀ i := by
  -- positivity excludes null vectors from the Krylov space
  have hker : ∀ p ∈ krylov G (ρ - G.lapMatrix ℝ *ᵥ x₀), G.lapMatrix ℝ *ᵥ p = 0 → p = 0 := by
    intro p hp hLp
    by_contra hne
    have hpos := pos_of_zero_mean G hG (krylov_neutral G hρ hp) hne
    rw [hLp, dotProduct_zero] at hpos
    exact lt_irrefl _ hpos
  let f : krylov G (ρ - G.lapMatrix ℝ *ᵥ x₀) →ₗ[ℝ] krylov G (ρ - G.lapMatrix ℝ *ᵥ x₀) :=
    (G.lapMatrix ℝ).mulVecLin.restrict (fun _ hp => krylov_invariant G hp)
  have hinj : Function.Injective f := by
    refine (injective_iff_map_eq_zero f).mpr fun p hp => ?_
    exact Subtype.ext (hker p.1 p.2 (congrArg Subtype.val hp))
  have hr : ρ - G.lapMatrix ℝ *ᵥ x₀ ∈ krylov G (ρ - G.lapMatrix ℝ *ᵥ x₀) :=
    Submodule.subset_span ⟨0, by simp only [pow_zero, Matrix.one_mulVec]⟩
  -- in finite dimension the initial residual is therefore reached
  obtain ⟨d, hd⟩ := LinearMap.injective_iff_surjective.mp hinj ⟨_, hr⟩
  have hLd : G.lapMatrix ℝ *ᵥ d.1 = ρ - G.lapMatrix ℝ *ᵥ x₀ := congrArg Subtype.val hd
  refine ⟨x₀ + d.1, ⟨?_, ?_, ?_⟩, ?_⟩
  · rw [add_sub_cancel_left]
    exact d.2
  · rw [Matrix.mulVec_add, hLd, add_sub_cancel]
  · simp only [Pi.add_apply, Finset.sum_add_distrib, krylov_neutral G hρ d.2, add_zero]
  · rintro y ⟨hy, hLy, _⟩
    have hz := hker _ (Submodule.sub_mem _ hy d.2) (by
      rw [Matrix.mulVec_sub, Matrix.mulVec_sub, hLy, hLd, sub_self])
    rw [sub_sub] at hz
    exact sub_eq_zero.mp hz

end

end PeriodicPoissonKrylov
```

```lean
#print axioms PeriodicPoissonKrylov.line_search
-- 'PeriodicPoissonKrylov.line_search' depends on axioms: [propext, Classical.choice, Quot.sound]
#print axioms PeriodicPoissonKrylov.krylov_solution
-- 'PeriodicPoissonKrylov.krylov_solution' depends on axioms: [propext, Classical.choice, Quot.sound]
```

The proof turns on `LinearMap.injective_iff_surjective`, which says that a linear map from a finite-dimensional space to itself is injective exactly when it is surjective. It cannot be applied usefully to L on all of `V → ℝ`, where the constants spoil injectivity. The proof applies it instead to L restricted to the Krylov space, with that same space as its target. This is the map `f`, built with `restrict`, which demands a proof that L maps the subspace into itself; `krylov_invariant` provides it. An element of the subspace is a pair consisting of a vector and a proof of membership, which is why the residual is passed as `⟨_, hr⟩`. Surjectivity returns a pair `d` of the same kind, and `congrArg Subtype.val` reduces the equation between pairs to the equation Ld = ρ − Lx₀ between ordinary vectors.
